import Mathlib

/-!
# Heat balance of a resistive heater under current and voltage drive

A heater of uniform temperature and heat capacity C is ΔT above its surroundings, loses heat at the rate ΔT/Rt and has resistance Rr = Rz(1+aa·ΔT). The constants are the thermal resistance Rt, cold resistance Rz and temperature coefficient aa > 0. With u = aa·ΔT, p = aa·Rt·P for Joule power P, and time t in units of Rt·C, the heat balance is du/dt = p−u.

At fixed drive current Jc, p = x(1+u) with x = aa·Rt·Rz·Jc². At fixed voltage V, p = y/(1+u) with y = aa·Rt·V²/Rz. Steady states have p = u, so x = u/(1+u) or y = u(1+u). The loop gain G is dp/du at the steady state, with the source fixed. A source of open-circuit voltage Uv and internal resistance Rs delivers P = Uv²·Rr/(Rr+Rs)².
-/

open Real

namespace HeatBalanceOfAResistiveHeater

/-- At a fixed current Jc with aa·Rt·Jc²·Rz ≠ 1, the rise ΔT = Rt·Jc²·Rz/(1 − aa·Rt·Jc²·Rz) satisfies the steady heat balance Rt·Jc²·Rz·(1 + aa·ΔT) = ΔT. -/
theorem steady_rise_satisfies_heat_balance_at_fixed_current (aa Rt Rz Jc : ℝ) (haa : 0 < aa) (hRt : 0 < Rt) (hRz : 0 < Rz) (hJc : 0 < Jc)
    (hne : 1 - aa * Rt * Jc ^ 2 * Rz ≠ 0) :
    Rt * Jc ^ 2 * Rz * (1 + aa * Rt * Jc ^ 2 * Rz / (1 - aa * Rt * Jc ^ 2 * Rz)) = Rt * Jc ^ 2 * Rz / (1 - aa * Rt * Jc ^ 2 * Rz) := by
  grind

/-- For x ≠ 1 and the steady value u = x/(1 − x), the ratio 1 + u of the heater resistance to its cold value equals 1/(1 − x). -/
theorem steady_resistance_ratio_at_fixed_current (x : ℝ) (hx : 0 < x) (hne : 1 - x ≠ 0) :
    1 + x / (1 - x) = 1 / (1 - x) := by
  field_simp
  ring

/-- At fixed current the loop gain, the derivative of the scaled power x(1 + u) with respect to u, equals x. -/
theorem loop_gain_at_fixed_current (u x : ℝ) (hu : 0 < u) (hx : 0 < x) :
    deriv (fun u ↦ x * (1 + u)) u = x := by
  have hder : HasDerivAt (fun u ↦ x * (1 + u)) _ u :=
    ((hasDerivAt_id' _).const_add 1).const_mul x
  rw [hder.deriv]
  ring

/-- For x ≠ 1 and t > 0, the function u(t) = [x/(1 − x)]·[1 − exp(−(1 − x)t)] satisfies the fixed-current heat balance du/dt = x − (1 − x)u. -/
theorem transient_satisfies_heat_balance_at_fixed_current (x t : ℝ) (hx : 0 < x) (ht : 0 < t) (hne : 1 - x ≠ 0) :
    deriv (fun t ↦ x / (1 - x) * (1 - exp ((-(1 - x)) * t))) t = x - (1 - x) * (x / (1 - x) * (1 - exp ((-(1 - x)) * t))) := by
  have hder : HasDerivAt (fun t ↦ x / (1 - x) * (1 - exp ((-(1 - x)) * t))) _ t :=
    (((hasDerivAt_id' _).const_mul (-(1 - x))).exp.const_sub 1).const_mul (x / (1 - x))
  rw [hder.deriv]
  field_simp
  ring

/-- For x ≠ 1, the fixed-current transient u(t) = [x/(1 − x)]·[1 − exp(−(1 − x)t)] is zero at t = 0. -/
theorem transient_starts_at_zero_rise (x : ℝ) (hx : 0 < x) (hne : 1 - x ≠ 0) :
    x / (1 - x) * (1 - exp ((-(1 - x)) * 0)) = 0 := by
  norm_num

/-- At fixed current and for u > 0, the net heating rate x(1 + u) − u equals 1 + (x − 1)(1 + u). -/
theorem net_heating_rate_at_fixed_current (u x : ℝ) (hu : 0 < u) (hx : 0 < x) :
    x * (1 + u) - u = 1 + (x - 1) * (1 + u) := by
  ring

/-- At fixed voltage and for u > 0, the net heating rate y/(1 + u) − u equals (u₊ − u)(u − u₋)/(1 + u), where u₊ = (√(1 + 4y) − 1)/2 and u₋ = −(√(1 + 4y) + 1)/2. -/
theorem net_heating_rate_factorises_at_fixed_voltage (u y : ℝ) (hu : 0 < u) (hy : 0 < y) :
    y / (1 + u) - u = ((√(1 + 4 * y) - 1) / 2 - u) * (u + (√(1 + 4 * y) + 1) / 2) / (1 + u) := by
  grind

/-- With the loop gain G = −u/(1 + u) of voltage drive at a steady rise u > 0, the factor 1/(1 − G) equals (1 + u)/(1 + 2u). -/
theorem feedback_factor_at_fixed_voltage (u : ℝ) (hu : 0 < u) :
    1 / (1 + u / (1 + u)) = (1 + u) / (1 + 2 * u) := by
  field_simp
  ring

/-- For a source of open-circuit voltage Uv and internal resistance Rs, the derivative of the logarithm of the heater power with respect to the heater resistance Rr is (Rs − Rr)/(Rr(Rs + Rr)). -/
theorem log_power_derivative_with_source_resistance (Uv Rs Rr : ℝ) (hUv : 0 < Uv) (hRs : 0 < Rs) (hRr : 0 < Rr) :
    deriv (fun Rr ↦ log (Uv ^ 2 * Rr / (Rr + Rs) ^ 2)) Rr = (Rs - Rr) / (Rr * (Rs + Rr)) := by
  have hder : HasDerivAt (fun Rr ↦ log (Uv ^ 2 * Rr / (Rr + Rs) ^ 2)) _ Rr :=
    (((hasDerivAt_id' _).const_mul (Uv ^ 2)).fun_div (((hasDerivAt_id' _).add_const Rs).fun_pow 2) (by positivity)).log (by positivity)
  rw [hder.deriv]
  field_simp
  ring

/-- Along the steady states with u > 0, where the scaled current is √x = √(u/(1 + u)), the logarithmic sensitivity of the rise to the current, written as 1/(u·d(ln √x)/du) with nonzero denominator, equals 2(1 + u). -/
theorem log_sensitivity_of_steady_rise_to_current (u : ℝ) (hu : 0 < u) (hne : u * deriv (fun u ↦ log (u / (1 + u)) / 2) u ≠ 0) :
    1 / (u * deriv (fun u ↦ log (u / (1 + u)) / 2) u) = 2 * (1 + u) := by
  have hder : HasDerivAt (fun u ↦ log (u / (1 + u)) / 2) _ u :=
    (((hasDerivAt_id' _).fun_div ((hasDerivAt_id' _).const_add 1) (by positivity)).log (by positivity)).div_const 2
  rw [hder.deriv]
  field_simp
  ring

/-- Along the steady states with u > 0, where the scaled voltage is √y = √(u(1 + u)), the logarithmic sensitivity of the rise to the voltage, written as 1/(u·d(ln √y)/du) with nonzero denominator, equals 2(1 + u)/(1 + 2u). -/
theorem log_sensitivity_of_steady_rise_to_voltage (u : ℝ) (hu : 0 < u) (hne : u * deriv (fun u ↦ log (u * (1 + u)) / 2) u ≠ 0) :
    1 / (u * deriv (fun u ↦ log (u * (1 + u)) / 2) u) = 2 * (1 + u) / (1 + 2 * u) := by
  have hder : HasDerivAt (fun u ↦ log (u * (1 + u)) / 2) _ u :=
    (((hasDerivAt_id' _).fun_mul ((hasDerivAt_id' _).const_add 1)).log (by positivity)).div_const 2
  rw [hder.deriv]
  field_simp
  ring

end HeatBalanceOfAResistiveHeater
